import Mathlib

/-!
# Boundary conditions for the centre-line potential in a trench MOS barrier Schottky diode

The n-type mesa of a reverse-biased trench MOS barrier Schottky diode is fully depleted, with all donors ionised. The Schottky contact and the trench electrode are at zero potential, and the sidewall oxide is free of charge. The depth y runs from the contact at y = 0 to the mesa bottom at y = D. At lateral distance x from the centre line, the potential is modelled as the parabola φ(y)·(1 − x²/(2L²)), where L is the screening length and φ(y) the centre-line potential:

φ(y) = G·L²·(1 − cosh((D − y)/L)/cosh(D/L)) + L·B·sinh(y/L)/cosh(D/L).

G = qN/ε_s is the donor charge density divided by the absolute permittivity of the semiconductor. B is the vertical field prescribed at the mesa bottom, counted positive towards the contact, so that it stands for dφ/dy at y = D.
-/

open Real

namespace BoundaryConditionsForTheCentreLine

/-- The centre-line potential φ(y) is zero at the Schottky contact, y = 0. -/
theorem centre_potential_zero_at_contact (D L G B : ℝ) (hD : 0 < D) (hL : 0 < L) (hG : 0 < G) (hB : 0 < B) :
    G * L ^ 2 * (1 - cosh ((D - 0) / L) / cosh (D / L)) + L * B * sinh (0 / L) / cosh (D / L) = 0 := by
  simp only [Real.sinh_eq, Real.cosh_eq, Real.tanh_eq_sinh_div_cosh]
  field_simp
  ring

/-- The derivative of the centre-line potential with respect to the depth y, taken at the mesa bottom y = D, equals the prescribed field B. -/
theorem centre_potential_slope_at_mesa_bottom (D L G B : ℝ) (hD : 0 < D) (hL : 0 < L) (hG : 0 < G) (hB : 0 < B) :
    deriv (fun y ↦ G * L ^ 2 * (1 - cosh ((D - y) / L) / cosh (D / L)) + L * B * sinh (y / L) / cosh (D / L)) D = B := by
  have hder : HasDerivAt (fun y ↦ G * L ^ 2 * (1 - cosh ((D - y) / L) / cosh (D / L)) + L * B * sinh (y / L) / cosh (D / L)) _ D :=
    ((((((hasDerivAt_id' _).const_sub D).div_const L).cosh.div_const (cosh (D / L))).const_sub 1).const_mul (G * L ^ 2)).fun_add ((((hasDerivAt_id' _).div_const L).sinh.const_mul (L * B)).div_const (cosh (D / L)))
  rw [hder.deriv]
  simp only [Real.sinh_eq, Real.cosh_eq, Real.tanh_eq_sinh_div_cosh]
  field_simp
  ring

end BoundaryConditionsForTheCentreLine
